import Mathlib

/-!
# Multipole coefficients and weights of the Gaunt interaction

The Gaunt interaction −α₁·α₂/r₁₂ is expanded in multipoles for central-field Dirac orbitals a, c with large and small radial functions P, Q and spinor harmonics Ω(κ). Here Ws = (κa−κc)(PaQc+QaPc) and Vs = PaQc−QaPc. L is the multipole order, treated as a positive real number. Let ρ_L and η_L be the degree-L parts of Ω(κa)†Ω(κc) and Ω(κa)†Ω(−κc), n the radial unit vector, D the gradient on the sphere, and ℓ = −i n×D.

The following is assumed. The transition current times r²/i decomposes into the fields (D+Ln)ρ_L, ℓη_L and [D−(L+1)n]ρ_L, of harmonic degrees k = L−1, L, L+1. Their coefficients have denominators L(2L+1), L(L+1) and (L+1)(2L+1), which are also their scalar-product factors relative to ρ_L or η_L. Parseval's theorem contributes (2L+1)/(4π). Each field has the kernel −U_k·4π/(2k+1), where U_k = min(r₁,r₂)^k/max(r₁,r₂)^(k+1). The theorems check the coefficient algebra.
-/

open Real

namespace MultipoleCoefficientsAndWeightsOfThe

/-- For positive L, Ws and Vs, the coefficients (Ws − L·Vs)/(L(2L+1)) and (Ws + (L+1)·Vs)/((L+1)(2L+1)) of the fields of degree L−1 and L+1 add up to Ws/(L(L+1)), the coefficient of the tangential field Dρ_L. -/
theorem tangential_coefficients_recombine (L Ws Vs : ℝ) (hL : 0 < L) (hWs : 0 < Ws) (hVs : 0 < Vs) :
    (Ws - L * Vs) / (L * (2 * L + 1)) + (Ws + (L + 1) * Vs) / ((L + 1) * (2 * L + 1)) = Ws / (L * (L + 1)) := by
  field_simp
  ring

/-- For positive L, Ws and Vs, the coefficients of the fields of degree L−1 and L+1, multiplied by L and −(L+1) respectively, add up to −Vs, the coefficient of the radial field nρ_L. -/
theorem radial_coefficients_recombine (L Ws Vs : ℝ) (hL : 0 < L) (hWs : 0 < Ws) (hVs : 0 < Vs) :
    L * (Ws - L * Vs) / (L * (2 * L + 1)) - (L + 1) * (Ws + (L + 1) * Vs) / ((L + 1) * (2 * L + 1)) = -Vs := by
  field_simp
  ring

end MultipoleCoefficientsAndWeightsOfThe
